import Mathlib

/-!
# Cumulant and pole energies of a 2×2 plaquette with a single-pole self-energy

At each cluster momentum, a 2×2 plaquette has the model self-energy Σ = h + DD/(x−pp) and the cumulant M = 1/(x−Σ). Here x = ω+μ is the real frequency plus the chemical potential (ħ=1), h is the static self-energy, pp is the position in x of the self-energy pole, and DD = Δ² is its residue. In the theorems on the slope of M, aa = h. In those on pole energies, aa = h+e, with e a constant band energy, and Esp, Esm = (aa+pp)/2 ± √((aa−pp)²/4 + DD) are the upper and lower poles in x of the Green function 1/(M⁻¹−e). Us is the on-site repulsion and ns the number of electrons per site. The theorems assume positive aa, pp, DD, Us, ns and nonzero denominators.
-/

open Real

namespace CumulantAndPoleEnergiesOfA

/-- Away from its own poles and the self-energy pole, the cumulant M = 1/(x − aa − DD/(x − pp)) has the frequency derivative dM/dx = −M²·(1 + DD/(x − pp)²). -/
theorem cumulant_slope (x aa pp DD : ℝ) (haa : 0 < aa) (hpp : 0 < pp) (hDD : 0 < DD)
    (hne : x - aa - DD / (x - pp) ≠ 0) (hne1 : x - pp ≠ 0) (hne2 : (x - pp) ^ 2 ≠ 0) :
    deriv (fun x ↦ 1 / (x - aa - DD / (x - pp))) x = (-(1 / (x - aa - DD / (x - pp))) ^ 2) * (1 + DD / (x - pp) ^ 2) := by
  have hder : HasDerivAt (fun x ↦ 1 / (x - aa - DD / (x - pp))) _ x :=
    (hasDerivAt_const _ 1).fun_div (((hasDerivAt_id' _).sub_const aa).fun_sub ((hasDerivAt_const _ DD).fun_div ((hasDerivAt_id' _).sub_const pp) hne1)) hne
  rw [hder.deriv]
  field_simp
  ring

/-- The cumulant, written as (x − pp)/((x − aa)(x − pp) − DD), has the frequency derivative −1/DD at the self-energy pole x = pp. -/
theorem cumulant_slope_at_self_energy_pole (aa pp DD : ℝ) (haa : 0 < aa) (hpp : 0 < pp) (hDD : 0 < DD)
    (hne : (pp - aa) * (pp - pp) - DD ≠ 0) :
    deriv (fun x ↦ (x - pp) / ((x - aa) * (x - pp) - DD)) pp = (-1) / DD := by
  have hder : HasDerivAt (fun x ↦ (x - pp) / ((x - aa) * (x - pp) - DD)) _ pp :=
    ((hasDerivAt_id' _).sub_const pp).fun_div ((((hasDerivAt_id' _).sub_const aa).fun_mul ((hasDerivAt_id' _).sub_const pp)).sub_const DD) (by positivity)
  rw [hder.deriv]
  grind

/-- With static self-energy Us·ns/2, residue Us²·(ns/2)(1 − ns/2) and pole position Us·(1 − ns/2), the model cumulant equals that of a Hubbard atom, (1 − ns/2)/x + (ns/2)/(x − Us). -/
theorem model_cumulant_eq_hubbard_atom_cumulant (x Us ns : ℝ) (hUs : 0 < Us) (hns : 0 < ns)
    (hne : x - Us * ns / 2 - Us ^ 2 * (ns / 2) * (1 - ns / 2) / (x - Us * (1 - ns / 2)) ≠ 0)
    (hne1 : x - Us * (1 - ns / 2) ≠ 0) (hne2 : x ≠ 0) (hne3 : x - Us ≠ 0) :
    1 / (x - Us * ns / 2 - Us ^ 2 * (ns / 2) * (1 - ns / 2) / (x - Us * (1 - ns / 2))) = (1 - ns / 2) / x + ns / 2 / (x - Us) := by
  grind

/-- At fixed aa and DD, the derivative of the upper pole energy Esp with respect to the self-energy pole position pp is (pp − Esm)/(Esp − Esm). -/
theorem upper_pole_derivative_wrt_self_energy_pole (aa pp DD Esm Esp : ℝ) (haa : 0 < aa) (hpp : 0 < pp) (hDD : 0 < DD) (hne : Esp - Esm ≠ 0)
    (eEsm : Esm = (aa + pp) / 2 - √((aa - pp) ^ 2 / 4 + DD))
    (eEsp : Esp = (aa + pp) / 2 + √((aa - pp) ^ 2 / 4 + DD)) :
    deriv (fun pp ↦ (aa + pp) / 2 + √((aa - pp) ^ 2 / 4 + DD)) pp = (-(Esm - pp)) / (Esp - Esm) := by
  subst eEsp eEsm
  have hder : HasDerivAt (fun pp ↦ (aa + pp) / 2 + √((aa - pp) ^ 2 / 4 + DD)) _ pp :=
    (((hasDerivAt_id' _).const_add aa).div_const 2).fun_add ((((((hasDerivAt_id' _).const_sub aa).fun_pow 2).div_const 4).add_const DD).sqrt (by positivity))
  rw [hder.deriv]
  field_simp
  ring

/-- At fixed aa and DD, the derivative of the lower pole energy Esm with respect to the self-energy pole position pp is (Esp − pp)/(Esp − Esm). -/
theorem lower_pole_derivative_wrt_self_energy_pole (aa pp DD Esm Esp : ℝ) (haa : 0 < aa) (hpp : 0 < pp) (hDD : 0 < DD) (hne : Esp - Esm ≠ 0)
    (eEsm : Esm = (aa + pp) / 2 - √((aa - pp) ^ 2 / 4 + DD))
    (eEsp : Esp = (aa + pp) / 2 + √((aa - pp) ^ 2 / 4 + DD)) :
    deriv (fun pp ↦ (aa + pp) / 2 - √((aa - pp) ^ 2 / 4 + DD)) pp = (Esp - pp) / (Esp - Esm) := by
  subst eEsp eEsm
  have hder : HasDerivAt (fun pp ↦ (aa + pp) / 2 - √((aa - pp) ^ 2 / 4 + DD)) _ pp :=
    (((hasDerivAt_id' _).const_add aa).div_const 2).fun_sub ((((((hasDerivAt_id' _).const_sub aa).fun_pow 2).div_const 4).add_const DD).sqrt (by positivity))
  rw [hder.deriv]
  field_simp
  ring

end CumulantAndPoleEnergiesOfA
